import Mathlib

/-!
# Transient of the altered layer in a sputtered binary target

Ions sputter a binary target of species A and B, such as Ta and Si in TaSi₂. A uniformly mixed surface layer of fixed thickness L has the bulk's atomic density N. Each removed atom is replaced from the bulk; ions are not retained.

The bulk fraction of A is g, that of B is 1 − g. The layer's fraction of A is x, initially g. One ion removes a·x atoms of A and b·(1 − x) atoms of B, with constant a and b; the total yield is Ys = a·x + b·(1 − x). The relaxation denominator is Ds = a·(1 − g) + b·g, and xs = g·b/Ds is the steady fraction of A. P is the fluence (ions per area), M = N·L the layer's atoms per area, and f = xs + (g − xs)·exp(−P·Ds/M) the layer's fraction of A at fluence P.
-/

open Real

namespace TransientOfTheAlteredLayerIn

/-- The atoms of A supplied from the bulk per ion, g·Ys, minus those sputtered, a·x, equal −Ds times the deviation x − xs from the steady fraction. -/
theorem net_gain_per_ion_proportional_to_deviation (a b g x Ds Ys xs : ℝ) (ha : 0 < a) (hb : 0 < b) (hg : 0 < g) (hx : 0 < x) (hne : Ds ≠ 0)
    (eDs : Ds = a * (1 - g) + b * g) (eYs : Ys = a * x + b * (1 - x)) (exs : xs = g * b / Ds) :
    g * Ys - a * x = (-Ds) * (x - xs) := by
  subst exs eYs eDs
  grind

/-- The bulk fraction of A minus the fraction a·x/Ys of A among the sputtered atoms equals −Ds/Ys times the deviation x − xs. -/
theorem bulk_fraction_minus_sputtered_fraction (a b g x Ds Ys xs : ℝ) (ha : 0 < a) (hb : 0 < b) (hg : 0 < g) (hx : 0 < x) (hne : Ds ≠ 0)
    (hne1 : Ys ≠ 0) (eDs : Ds = a * (1 - g) + b * g) (eYs : Ys = a * x + b * (1 - x))
    (exs : xs = g * b / Ds) :
    g - a * x / Ys = (-Ds) * (x - xs) / Ys := by
  subst exs eYs eDs
  grind

/-- The composition f = xs + (g − xs)·exp(−P·Ds/M) satisfies the balance of A in the layer: M·df/dP equals the supply from the bulk, g·(a·f + b·(1 − f)), minus the sputtered amount a·f. -/
theorem exponential_in_fluence_satisfies_layer_balance (a b P M g Ds xs f : ℝ) (ha : 0 < a) (hb : 0 < b) (hP : 0 < P) (hM : 0 < M) (hg : 0 < g)
    (hne : Ds ≠ 0) (hne1 : a * (1 - g) + b * g ≠ 0) (eDs : Ds = a * (1 - g) + b * g)
    (exs : xs = g * b / Ds) (ef : f = xs + (g - xs) * exp ((-P) * Ds / M)) :
    M * deriv (fun P ↦ g * b / (a * (1 - g) + b * g) + (g - g * b / (a * (1 - g) + b * g)) * exp ((-P) * (a * (1 - g) + b * g) / M)) P = g * (a * f + b * (1 - f)) - a * f := by
  subst ef exs eDs
  have hder : HasDerivAt (fun P ↦ g * b / (a * (1 - g) + b * g) + (g - g * b / (a * (1 - g) + b * g)) * exp ((-P) * (a * (1 - g) + b * g) / M)) _ P :=
    ((((hasDerivAt_id' _).fun_neg.mul_const (a * (1 - g) + b * g)).div_const M).exp.const_mul (g - g * b / (a * (1 - g) + b * g))).const_add (g * b / (a * (1 - g) + b * g))
  rw [hder.deriv]
  grind

/-- At the steady fraction xs, the total yield equals a·b/Ds. -/
theorem total_yield_at_steady_composition (a b g Ds xs : ℝ) (ha : 0 < a) (hb : 0 < b) (hg : 0 < g) (hne : Ds ≠ 0)
    (eDs : Ds = a * (1 - g) + b * g) (exs : xs = g * b / Ds) :
    a * xs + b * (1 - xs) = a * b / Ds := by
  subst exs eDs
  grind

/-- The total yield Ys minus the relaxation denominator Ds equals b − a times the difference between the bulk fraction of B, 1 − g, and the layer's fraction of A, x. -/
theorem total_yield_minus_relaxation_denominator (a b g x Ds Ys : ℝ) (ha : 0 < a) (hb : 0 < b) (hg : 0 < g) (hx : 0 < x)
    (eDs : Ds = a * (1 - g) + b * g) (eYs : Ys = a * x + b * (1 - x)) :
    Ys - Ds = (b - a) * (1 - g - x) := by
  subst eYs eDs
  ring

end TransientOfTheAlteredLayerIn
